import Mathlib

/-!
# Sensitivities of the source charge and the temperature coefficient of a MOSFET

A saturated n-channel MOSFET carries the drain current I_D = I_S·(q² + q), where q is the normalized source charge and (V_G − V_T)/(nU) = 2q + ln q, with U = k_B·T/e. Mobility varies as T^(−k), and the threshold voltage V_T falls linearly with temperature, dV_T/dT = −κ; n and k are constant.

Currents I₁, I₂ and slopes g₁, g₂ (g = ∂ln I_D/∂V_G) are read at two biases at the same temperature. Here rr = I₂/I₁, gg = g₁/g₂, and fq is the charge q at bias 1, given by gg·(gg − 1)/(rr − gg²).

For a single bias, x is the charge q and la = κT/(nU). The temperature coefficient s = ∂ln I_D/∂T at fixed gate voltage V_G then obeys T·s = (2 − k) + (la − 2x − ln x)/(1 + x).
-/

open Real

namespace SensitivitiesOfTheSourceChargeAnd

/-- At a fixed slope ratio gg, the logarithmic derivative of the source charge at bias 1 with respect to the logarithm of the current ratio rr is −rr/(rr − gg²). -/
theorem log_deriv_source_charge_wrt_current_ratio (gg rr fq : ℝ) (hgg : 0 < gg) (hrr : 0 < rr) (hne : rr - gg ^ 2 ≠ 0) (hne1 : fq ≠ 0)
    (efq : fq = gg * (gg - 1) / (rr - gg ^ 2)) :
    rr * deriv (fun rr ↦ gg * (gg - 1) / (rr - gg ^ 2)) rr / fq = (-rr) / (rr - gg ^ 2) := by
  subst efq
  have hder : HasDerivAt (fun rr ↦ gg * (gg - 1) / (rr - gg ^ 2)) _ rr :=
    (hasDerivAt_const _ (gg * (gg - 1))).fun_div ((hasDerivAt_id' _).sub_const (gg ^ 2)) hne
  rw [hder.deriv]
  grind

/-- At fixed la, the charge-dependent term (la − 2x − ln x)/(1 + x) of T·s has the derivative −[(1 + 2x)/(1 + x) + (la − 2x − ln x)·x/(1 + x)²] with respect to ln x. -/
theorem deriv_temperature_coefficient_term_wrt_log_charge (x la : ℝ) (hx : 0 < x) (hla : 0 < la) :
    x * deriv (fun x ↦ (la - 2 * x - log x) / (1 + x)) x = -((1 + 2 * x) / (1 + x) + (la - 2 * x - log x) * x / (1 + x) ^ 2) := by
  have hder : HasDerivAt (fun x ↦ (la - 2 * x - log x) / (1 + x)) _ x :=
    ((((hasDerivAt_id' _).const_mul 2).const_sub la).fun_sub ((hasDerivAt_id' _).log (by positivity))).fun_div ((hasDerivAt_id' _).const_add 1) (by positivity)
  rw [hder.deriv]
  field_simp
  ring

end SensitivitiesOfTheSourceChargeAnd
